import Mathlib

/-!
# Interface energy and nucleation barrier of a cobalt cap

Cobalt nucleates from a gas as a spherical cap on a flat, rigid substrate. The interface energies are isotropic and obey Young's equation; strain and line tension are left out.

The cap has radius of curvature r, and u is the cosine of its contact angle, measured through the cobalt. The cobalt–gas interface energy per unit area is gs, the volume per cobalt atom is vol, and dmu is the free energy released per cobalt atom transferred from the gas to bulk cobalt.

The shape factor (2 + u)(1 − u)²/4 is the ratio of the cap's volume to that of a full sphere of radius r. The free energy of the cap is this factor times 4πr²·gs − 4πr³·dmu/(3·vol). The critical radius is 2·gs·vol/dmu.
-/

open Real

namespace InterfaceEnergyAndNucleationBarrierOf

/-- The curved area of the cap minus u times its base area equals the surface area of a full sphere of radius r times the shape factor. -/
theorem cap_effective_area_eq_sphere_area_mul_shape_factor (u r : ℝ) (hr : 0 < r) :
    2 * π * r ^ 2 * (1 - u) - u * π * r ^ 2 * (1 - u ^ 2) = 4 * π * r ^ 2 * (2 + u) * (1 - u) ^ 2 / 4 := by
  ring

/-- At the critical radius, the free energy of the cap divided by its shape factor is 16π·gs³·vol²/(3·dmu²). -/
theorem free_energy_over_shape_factor_at_critical_radius (gs vol dmu : ℝ) (hgs : 0 < gs) (hvol : 0 < vol) (hdmu : 0 < dmu) :
    4 * π * (2 * gs * vol / dmu) ^ 2 * gs - 4 * π * (2 * gs * vol / dmu) ^ 3 * dmu / (3 * vol) = 16 * π * gs ^ 3 * vol ^ 2 / (3 * dmu ^ 2) := by
  field_simp
  ring

end InterfaceEnergyAndNucleationBarrierOf
